import Mathlib

/-!
# Interface charge and dipole step in the flat-band voltage of a SiO₂/HfO₂ stack

A capacitor consists of silicon, a SiO₂ layer, a HfO₂ layer and a metal gate. The layers have thicknesses w1 (SiO₂) and w2 (HfO₂) and absolute permittivities k1 and k2. The sheet charges per area, with their signs, are s1 at Si/SiO₂ and s2 at SiO₂/HfO₂; there is no charge inside the layers. A0 is the work-function difference (metal minus silicon) divided by the elementary charge, plus the dipole step at SiO₂/HfO₂, a voltage counted positive when the potential rises towards HfO₂. The flat-band voltage VF is taken as A0 − s1·(w1/k1 + w2/k2) − s2·w2/k2. A change in sheet charge per area is called dl, and y = w1 + w2·k1/k2 is the equivalent oxide thickness.
-/

open Real

namespace InterfaceChargeAndDipoleStepIn

/-- The flat-band voltage keeps its value if the charge at SiO₂/HfO₂ changes by dl and A0 changes by dl·w2/k2. -/
theorem flat_band_unchanged_by_interface_charge_and_offset_shift (w1 w2 k1 k2 s1 s2 A0 dl VF : ℝ) (hw1 : 0 < w1) (hw2 : 0 < w2) (hk1 : 0 < k1)
    (hk2 : 0 < k2) (eVF : VF = A0 - s1 * (w1 / k1 + w2 / k2) - s2 * w2 / k2) :
    A0 + dl * w2 / k2 - s1 * (w1 / k1 + w2 / k2) - (s2 + dl) * w2 / k2 = VF := by
  subst eVF
  ring

/-- The flat-band voltage keeps its value if the charge at Si/SiO₂ changes by dl, the charge at SiO₂/HfO₂ by −dl, and A0 by dl·w1/k1. -/
theorem flat_band_unchanged_by_charge_transfer_and_offset_shift (w1 w2 k1 k2 s1 s2 A0 dl VF : ℝ) (hw1 : 0 < w1) (hw2 : 0 < w2) (hk1 : 0 < k1)
    (hk2 : 0 < k2) (eVF : VF = A0 - s1 * (w1 / k1 + w2 / k2) - s2 * w2 / k2) :
    A0 + dl * w1 / k1 - (s1 + dl) * (w1 / k1 + w2 / k2) - (s2 - dl) * w2 / k2 = VF := by
  subst eVF
  ring

end InterfaceChargeAndDipoleStepIn
